import Mathlib

/-!
# Spin–orbit mixing and the b–X magnetic-dipole emission rate of a diatomic molecule

A homonuclear diatomic molecule has two πg electrons outside closed shells. The bond length is fixed and spin–spin interaction is neglected. Spin–orbit coupling, with matrix element ζ>0, mixes the singlet b ¹Σg⁺ with the Ω=0 component of the triplet X ³Σg⁻, across the unperturbed gap Δ>0. The upper mixed state decays to the unshifted Ω=±1 components by magnetic-dipole emission at the rate A=K·E³·sin²θ, where E is the photon energy, sin²θ the state's triplet weight and K a constant.

With x=ζ/Δ and rx=√(1+4x²), the theorems take these closed forms of the two-level problem as premises: Dx=(rx−1)/2 is the triplet's spin splitting divided by Δ; Ex=(rx+1)/2 is E/Δ; Wx=(rx−1)/(2rx) is sin²θ; Ax=Ex³·Wx is A/(KΔ³). Fx abbreviates (rx+1)²/(4rx). Leading-order perturbation theory gives x² for both Wx and Ax.
-/

open Real

namespace SpinOrbitMixingAndTheB

/-- The triplet weight of the emitting state equals Dx/(1 + 2Dx), where Dx is the spin splitting in units of the unperturbed gap. -/
theorem triplet_weight_from_spin_splitting (x rx Dx Wx : ℝ) (hx : 0 < x) (hne : 1 + 2 * Dx ≠ 0) (erx : rx = √(1 + 4 * x ^ 2))
    (eDx : Dx = (rx - 1) / 2) (eWx : Wx = (rx - 1) / (2 * rx)) :
    Wx = Dx / (1 + 2 * Dx) := by
  subst eWx eDx erx
  ring

/-- The emission rate in units of KΔ³, Ex³·Wx, equals its perturbative value x² times the factor Fx = (rx + 1)²/(4rx). -/
theorem rate_eq_perturbative_rate_times_factor (x rx Ex Wx Ax Fx : ℝ) (hx : 0 < x) (erx : rx = √(1 + 4 * x ^ 2))
    (eEx : Ex = (rx + 1) / 2) (eWx : Wx = (rx - 1) / (2 * rx)) (eAx : Ax = Ex ^ 3 * Wx)
    (eFx : Fx = (rx + 1) ^ 2 / (4 * rx)) :
    Ax = x ^ 2 * Fx := by
  subst eFx eAx eWx eEx erx
  grind

/-- The factor Fx between the closed-form and the perturbative rate equals 1 + (rx − 1)²/(4rx). -/
theorem rate_factor_eq_one_plus_square_term (x rx Fx : ℝ) (hx : 0 < x) (erx : rx = √(1 + 4 * x ^ 2))
    (eFx : Fx = (rx + 1) ^ 2 / (4 * rx)) :
    Fx = 1 + (rx - 1) ^ 2 / (4 * rx) := by
  subst eFx erx
  field_simp
  ring

/-- The perturbative triplet weight x² divided by the closed-form weight Wx equals rx(rx + 1)/2. -/
theorem ratio_of_perturbative_to_closed_form_triplet_weight (x rx Wx : ℝ) (hx : 0 < x) (hne : Wx ≠ 0) (erx : rx = √(1 + 4 * x ^ 2))
    (eWx : Wx = (rx - 1) / (2 * rx)) :
    x ^ 2 / Wx = rx * (rx + 1) / 2 := by
  subst eWx erx
  grind

end SpinOrbitMixingAndTheB
